import Mathlib

/-!
# A contact barrier split by a degenerate interlayer: flux balance and activation energies

A metal contacts n-type Ga₂O₃ through a degenerate interlayer where electrons thermalise. The fixed barrier f splits into step 1 (metal–interlayer, height f1) and step 2 (interlayer–Ga₂O₃, height f2). Both are independent of bias and temperature, far above the thermal energy, and crossed by thermionic emission with Richardson constant As.

Ts is the temperature, k Boltzmann's constant and bb = 1/(k·Ts). The Boltzmann factors are p1 = exp(−f1·bb) and p2 = exp(−f2·bb). Electron fluxes are taken at zero bias and multiplied by the elementary charge q.

With ρ₀ = k/(q·As·Ts), wrongly treating p2 as a transmission probability gives the zero-bias contact resistivity ρ = ρ₀/(p1·p2). Treating the interlayer as a reservoir gives ρ = ρ₀·(1/p1 + 1/p2), which is least for equal steps. The activation energy of ρ·Ts is the derivative of ln(ρ/ρ₀) with respect to bb.
-/

open Real

namespace AContactBarrierSplitByA

/-- For the wrong resistivity ρ = ρ₀/(p1·p2), the derivative of ln(ρ/ρ₀) with respect to bb, the activation energy of ρ·Ts, is the sum f1 + f2 of the two step heights. -/
theorem wrong_activation_energy_is_sum_of_steps (f1 f2 bb : ℝ) (hf1 : 0 < f1) (hf2 : 0 < f2) (hbb : 0 < bb) :
    deriv (fun bb ↦ log (1 / (exp ((-f1) * bb) * exp ((-f2) * bb)))) bb = f1 + f2 := by
  have hder : HasDerivAt (fun bb ↦ log (1 / (exp ((-f1) * bb) * exp ((-f2) * bb)))) _ bb :=
    ((hasDerivAt_const _ 1).fun_div (((hasDerivAt_id' _).const_mul (-f1)).exp.fun_mul ((hasDerivAt_id' _).const_mul (-f2)).exp) (by positivity)).log (by positivity)
  rw [hder.deriv]
  field_simp
  ring

/-- The flux As·Ts²·p2 from Ga₂O₃ into the interlayer, minus the product As·Ts²·p1·p2 wrongly taken as the whole return flux, leaves As·Ts²·p2·(1 − p1). -/
theorem false_equilibrium_current_across_step_two (Ts As p1 p2 : ℝ) (hTs : 0 < Ts) (hAs : 0 < As) (hp1 : 0 < p1) (hp2 : 0 < p2) :
    As * Ts ^ 2 * p2 - As * Ts ^ 2 * p1 * p2 = As * Ts ^ 2 * p2 * (1 - p1) := by
  ring

/-- The fraction p2/(p1 + p2) of the flux As·Ts²·p1 entering the interlayer from the metal and the same fraction of the flux As·Ts²·p2 entering from Ga₂O₃ add up to As·Ts²·p2, the flux entering over step 2. -/
theorem return_fluxes_over_step_two_sum_to_incoming_flux (Ts As p1 p2 : ℝ) (hTs : 0 < Ts) (hAs : 0 < As) (hp1 : 0 < p1) (hp2 : 0 < p2) :
    As * Ts ^ 2 * p1 * p2 / (p1 + p2) + As * Ts ^ 2 * p2 * p2 / (p1 + p2) = As * Ts ^ 2 * p2 := by
  field_simp

/-- For the resistivity at equal steps, ρ = 2ρ₀·exp(f·bb/2), the derivative of ln(ρ/ρ₀) with respect to bb, the activation energy of ρ·Ts, is f/2. -/
theorem equal_steps_activation_energy_is_half_barrier (f bb : ℝ) (hf : 0 < f) (hbb : 0 < bb) :
    deriv (fun bb ↦ log (2 * exp (f * bb / 2))) bb = f / 2 := by
  have hder : HasDerivAt (fun bb ↦ log (2 * exp (f * bb / 2))) _ bb :=
    ((((hasDerivAt_id' _).const_mul f).div_const 2).exp.const_mul 2).log (by positivity)
  rw [hder.deriv]
  field_simp

end AContactBarrierSplitByA
